import Mathlib

/-!
# Capture of nitrogen in a growing film of water ice

Nitrogen molecules strike a growing film of water ice at low coverage. An adsorbed molecule either desorbs or is covered by water, and it can be exposed again when the water above it leaves. Buried nitrogen does not diffuse, and all rates are constant. The surface is divided into columns one water molecule wide: a is the rate at which water molecules arrive on a given column, and b is the rate at which the top water molecule of a column departs. The number of water layers the film gains, net of losses, during the mean residence time of an uncovered nitrogen molecule is x. The probability that an incident nitrogen molecule is adsorbed is y. In this model an incident molecule is permanently captured with probability y·x/(1 + x).
-/

open Real

namespace CaptureOfNitrogenInAGrowing

/-- The ratio q = b/a satisfies the equation q = (b + a·q²)/(a + b) for the probability q that a nitrogen molecule under one water molecule is ever exposed again. -/
theorem rate_ratio_solves_return_equation (a b : ℝ) (ha : 0 < a) (hb : 0 < b) :
    (b + a * (b / a) ^ 2) / (a + b) = b / a := by
  field_simp

/-- The derivative of the capture probability y·x/(1 + x) with respect to the number of layers x, at fixed adsorption probability y, is y/(1 + x)². -/
theorem deriv_capture_probability_wrt_layers (x y : ℝ) (hx : 0 < x) (hy : 0 < y) :
    deriv (fun x ↦ y * x / (1 + x)) x = y / (1 + x) ^ 2 := by
  have hder : HasDerivAt (fun x ↦ y * x / (1 + x)) _ x :=
    ((hasDerivAt_id' _).const_mul y).fun_div ((hasDerivAt_id' _).const_add 1) (by positivity)
  rw [hder.deriv]
  ring

end CaptureOfNitrogenInAGrowing
